import Mathlib

/-!
# Mass factor and energy balance in an elastic ion–atom collision

An ion of mass ma, such as He, makes one nonrelativistic elastic collision with a lattice atom of mass mb, such as Ge, which is treated as free during the collision. The mass ratio is u = ma/mb. An atom initially at rest cannot receive its displacement energy E_d if the impact energy is below f·E_d, where f = (1 + u)²/(4u) is the mass factor. Its reciprocal, γ = 4·ma·mb/(ma + mb)², is the largest fraction of the ion's energy that such an atom can receive. For a moving atom, x and y are the initial velocity components of the ion and the atom, respectively, along the direction of the impulse; the transverse components are unchanged. The theorems are algebraic identities for these quantities, with u, ma, mb, x and y all taken to be positive.
-/

open Real

namespace MassFactorAndEnergyBalanceIn

/-- The mass factor f = (1 + u)²/(4u) equals 1 plus the mass mismatch term (1 − u)²/(4u). -/
theorem mass_factor_eq_one_add_mismatch (u : ℝ) (hu : 0 < u) :
    (1 + u) ^ 2 / (4 * u) = 1 + (1 - u) ^ 2 / (4 * u) := by
  field_simp
  ring

/-- The mass factor is unchanged when the mass ratio u is replaced by 1/u, that is, when the masses of ion and atom are exchanged. -/
theorem mass_factor_invariant_under_ratio_inversion (u : ℝ) (hu : 0 < u) :
    (1 + 1 / u) ^ 2 / (4 * (1 / u)) = (1 + u) ^ 2 / (4 * u) := by
  field_simp
  ring

/-- If the atom leaves with velocity component y′ = (2·ma·x + (mb − ma)·y)/(ma + mb) along the impulse, and the ion with the component x − (mb/ma)(y′ − y) given by momentum conservation, then twice the total kinetic energy along this direction keeps its initial value ma·x² + mb·y². -/
theorem final_velocities_conserve_kinetic_energy (x y ma mb : ℝ) (hx : 0 < x) (hy : 0 < y) (hma : 0 < ma) (hmb : 0 < mb) :
    mb * ((2 * ma * x + (mb - ma) * y) / (ma + mb)) ^ 2 + ma * (x - mb / ma * ((2 * ma * x + (mb - ma) * y) / (ma + mb) - y)) ^ 2 = ma * x ^ 2 + mb * y ^ 2 := by
  field_simp
  ring

/-- One minus the energy transfer fraction γ = 4·ma·mb/(ma + mb)² equals the square of the mass difference divided by the mass sum. -/
theorem one_sub_transfer_fraction_eq_squared_mass_asymmetry (ma mb : ℝ) (hma : 0 < ma) (hmb : 0 < mb) :
    1 - 4 * ma * mb / (ma + mb) ^ 2 = ((mb - ma) / (ma + mb)) ^ 2 := by
  field_simp
  ring

end MassFactorAndEnergyBalanceIn
